import Mathlib

/-!
# Virial theorem: kinetic and potential parts of a Morse curve

A molecule with clamped nuclei and Coulomb interactions is stretched symmetrically, with bond length R (for example Si–H in SiH₄). ΔE, ΔT and ΔV are its total, electronic kinetic and potential energies (nuclear repulsion included), measured from the separated atoms. Slater's virial theorem, taken as given, reads ΔT = −ΔE − R dΔE/dR and ΔV = 2ΔE + R dΔE/dR. The energy is assumed to follow the Morse curve ΔE = −Dₑ y(2 − y), y = exp(−a(R − Rₑ)), with well depth Dₑ, equilibrium bond length Rₑ and inverse range a.

The theorems use dimensionless variables: u = R/Rₑ > 0, b = aRₑ > 0, yM = y = exp(−b(u − 1)) and eM = ΔE/Dₑ. The symbols tM and vM are closed-form expressions for ΔT/Dₑ and ΔV/Dₑ. Derivatives are taken with respect to u at fixed b.
-/

open Real

namespace VirialTheoremKineticAndPotentialParts

/-- The slope of the reduced Morse energy −yM(2 − yM) with respect to the reduced bond length u is 2b·yM(1 − yM). -/
theorem morse_energy_slope (u b yM : ℝ) (hu : 0 < u) (hb : 0 < b) (eyM : yM = exp ((-b) * (u - 1))) :
    deriv (fun u ↦ (-exp ((-b) * (u - 1))) * (2 - exp ((-b) * (u - 1)))) u = 2 * b * yM * (1 - yM) := by
  subst eyM
  have hder : HasDerivAt (fun u ↦ (-exp ((-b) * (u - 1))) * (2 - exp ((-b) * (u - 1)))) _ u :=
    (((hasDerivAt_id' _).sub_const 1).const_mul (-b)).exp.fun_neg.fun_mul ((((hasDerivAt_id' _).sub_const 1).const_mul (-b)).exp.const_sub 2)
  rw [hder.deriv]
  ring

/-- On the Morse curve, tM = yM[2 − yM − 2bu(1 − yM)] equals −eM − u·d(eM)/du, the virial expression for the kinetic energy change in units of Dₑ. -/
theorem morse_kinetic_part_eq_virial_expression (u b yM eM tM : ℝ) (hu : 0 < u) (hb : 0 < b) (eyM : yM = exp ((-b) * (u - 1)))
    (eeM : eM = (-yM) * (2 - yM)) (etM : tM = yM * (2 - yM - 2 * b * u * (1 - yM))) :
    tM = (-eM) - u * deriv (fun u ↦ (-exp ((-b) * (u - 1))) * (2 - exp ((-b) * (u - 1)))) u := by
  subst etM eeM eyM
  have hder : HasDerivAt (fun u ↦ (-exp ((-b) * (u - 1))) * (2 - exp ((-b) * (u - 1)))) _ u :=
    (((hasDerivAt_id' _).sub_const 1).const_mul (-b)).exp.fun_neg.fun_mul ((((hasDerivAt_id' _).sub_const 1).const_mul (-b)).exp.const_sub 2)
  rw [hder.deriv]
  ring

/-- On the Morse curve, vM = −2yM[2 − yM − bu(1 − yM)] equals 2eM + u·d(eM)/du, the virial expression for the potential energy change in units of Dₑ. -/
theorem morse_potential_part_eq_virial_expression (u b yM eM vM : ℝ) (hu : 0 < u) (hb : 0 < b) (eyM : yM = exp ((-b) * (u - 1)))
    (eeM : eM = (-yM) * (2 - yM)) (evM : vM = (-2) * yM * (2 - yM - b * u * (1 - yM))) :
    vM = 2 * eM + u * deriv (fun u ↦ (-exp ((-b) * (u - 1))) * (2 - exp ((-b) * (u - 1)))) u := by
  subst evM eeM eyM
  have hder : HasDerivAt (fun u ↦ (-exp ((-b) * (u - 1))) * (2 - exp ((-b) * (u - 1)))) _ u :=
    (((hasDerivAt_id' _).sub_const 1).const_mul (-b)).exp.fun_neg.fun_mul ((((hasDerivAt_id' _).sub_const 1).const_mul (-b)).exp.const_sub 2)
  rw [hder.deriv]
  ring

end VirialTheoremKineticAndPotentialParts
